import Mathlib

/-!
# Electron sheet density in an N-polar GaN channel: changes of thickness and surface barrier

An undoped N-polar GaN channel of thickness ts lies on an undoped AlGaN back barrier of thickness ds above a GaN buffer. Both layers share one Fermi level and the permittivity es; qs is the elementary charge. Their interface carries the polarisation charge +sg per unit area and a sheet of electrons. There the GaN conduction-band edge is set at the Fermi level, with confinement and band-filling energies omitted. The conduction-band edge lies qs·ph above the Fermi level at the surface and qs·Vb above it in the AlGaN at its lower face, so ph and Vb are voltages. The energy dE is the conduction-band offset. Gauss's law gives the electron sheet density

nsym = (sg − es·ph/ts − es·(Vb − dE/qs)/ds)/qs,

which holds while the electron gas exists. The theorems take this expression as given, with all eight parameters positive.
-/

open Real

namespace ElectronSheetDensityInAnN

/-- Halving the channel thickness ts lowers the expression for the sheet density by the surface term es·ph/(qs·ts). -/
theorem sheet_density_change_on_halving_channel_thickness (ts ds es sg ph Vb dE qs nsym : ℝ) (hts : 0 < ts) (hds : 0 < ds) (hes : 0 < es)
    (hsg : 0 < sg) (hph : 0 < ph) (hVb : 0 < Vb) (hdE : 0 < dE) (hqs : 0 < qs)
    (ensym : nsym = (sg - es * ph / ts - es * (Vb - dE / qs) / ds) / qs) :
    (sg - es * ph / (ts / 2) - es * (Vb - dE / qs) / ds) / qs - nsym = (-es) * ph / (qs * ts) := by
  subst ensym
  ring

/-- The derivative of the sheet density with respect to the surface barrier voltage ph, multiplied by the increment ph/2, equals −es·ph/(2·qs·ts), which is minus half the surface term. -/
theorem sheet_density_slope_times_half_surface_barrier (ts ds es sg ph Vb dE qs : ℝ) (hts : 0 < ts) (hds : 0 < ds) (hes : 0 < es) (hsg : 0 < sg)
    (hph : 0 < ph) (hVb : 0 < Vb) (hdE : 0 < dE) (hqs : 0 < qs) :
    deriv (fun ph ↦ (sg - es * ph / ts - es * (Vb - dE / qs) / ds) / qs) ph * ph / 2 = (-es) * ph / (2 * qs * ts) := by
  have hder : HasDerivAt (fun ph ↦ (sg - es * ph / ts - es * (Vb - dE / qs) / ds) / qs) _ ph :=
    (((((hasDerivAt_id' _).const_mul es).div_const ts).const_sub sg).sub_const (es * (Vb - dE / qs) / ds)).div_const qs
  rw [hder.deriv]
  ring

/-- Doubling the back-barrier thickness ds adds es·(Vb − dE/qs)/(2·qs·ds) to the expression for the sheet density, which is half the barrier term originally subtracted in it. -/
theorem sheet_density_change_on_doubling_barrier_thickness (ts ds es sg ph Vb dE qs nsym : ℝ) (hts : 0 < ts) (hds : 0 < ds) (hes : 0 < es)
    (hsg : 0 < sg) (hph : 0 < ph) (hVb : 0 < Vb) (hdE : 0 < dE) (hqs : 0 < qs)
    (ensym : nsym = (sg - es * ph / ts - es * (Vb - dE / qs) / ds) / qs) :
    (sg - es * ph / ts - es * (Vb - dE / qs) / (2 * ds)) / qs - nsym = es * (Vb - dE / qs) / (2 * qs * ds) := by
  subst ensym
  ring

end ElectronSheetDensityInAnN
